import Mathlib

/-!
# Algebraic steps for the non-additive third virial coefficient

A classical gas of identical spherical molecules has pair energy u₂ and triple energy u₃, with β = 1/(kT). For three molecules, fa, fb, fc are the pair Mayer functions exp(−βu₂) − 1, and gg is exp(−βu₃) − 1.

The model takes u₃ = C₉A − C₁₂U, with Axilrod–Teller–Muto dispersion factor A = (1 + 3cosθ₁cosθ₂cosθ₃)/(r₁₂r₁₃r₂₃)³ and model induction factor U = Σᵢ(1 + cos²θᵢ)/(rᵢⱼ⁶rᵢₖ⁶). Here θᵢ is the triangle's interior angle at molecule i, and rᵢⱼ, rᵢₖ are its distances to the other two.

In units of one side, the triangle has sides x, y, 1. The cosines of the opposite angles, given by the law of cosines, are cA, cB, cC respectively. Their product is qq, Npoly is its polynomial numerator, and Uf is U for these sides.
-/

open Real

namespace AlgebraicStepsForTheNonAdditive

/-- The squared cosines of the three interior angles of a triangle add up to 1 − 2qq, where qq is the product of the cosines. -/
theorem sum_of_squared_triangle_cosines (x y cA cB cC qq : ℝ) (hx : 0 < x) (hy : 0 < y)
    (ecA : cA = (y ^ 2 + 1 - x ^ 2) / (2 * y)) (ecB : cB = (x ^ 2 + 1 - y ^ 2) / (2 * x))
    (ecC : cC = (x ^ 2 + y ^ 2 - 1) / (2 * x * y)) (eqq : qq = cA * cB * cC) :
    cA ^ 2 + cB ^ 2 + cC ^ 2 = 1 - 2 * qq := by
  subst eqq ecC ecB ecA
  field_simp
  ring

/-- For a triangle with sides x, y, 1, the product of the three cosines is Npoly/(8x²y²), where Npoly = −x⁶ + (y² + 1)x⁴ + (y² − 1)²x² − (y² + 1)(y² − 1)². -/
theorem product_of_triangle_cosines_in_side_ratios (x y Npoly cA cB cC qq : ℝ) (hx : 0 < x) (hy : 0 < y)
    (eNpoly : Npoly = (-x ^ 6) + (y ^ 2 + 1) * x ^ 4 + (y ^ 2 - 1) ^ 2 * x ^ 2 - (y ^ 2 + 1) * (y ^ 2 - 1) ^ 2)
    (ecA : cA = (y ^ 2 + 1 - x ^ 2) / (2 * y)) (ecB : cB = (x ^ 2 + 1 - y ^ 2) / (2 * x))
    (ecC : cC = (x ^ 2 + y ^ 2 - 1) / (2 * x * y)) (eqq : qq = cA * cB * cC) :
    qq = Npoly / (8 * x ^ 2 * y ^ 2) := by
  subst eqq ecC ecB ecA eNpoly
  ring

/-- The three-molecule cluster integrand (the Boltzmann weight of the triple, minus the three pair Boltzmann factors, plus 2) equals the product of all three Mayer functions, plus their three products in twos, plus a non-additive term. That term is gg times the product of the pair Boltzmann factors 1 + fa, 1 + fb and 1 + fc. -/
theorem three_molecule_cluster_integrand_split (fa fb fc gg : ℝ) :
    (1 + fa) * (1 + fb) * (1 + fc) * (1 + gg) - (1 + fa) - (1 + fb) - (1 + fc) + 2 = fa * fb * fc + fa * fb + fa * fc + fb * fc + (1 + fa) * (1 + fb) * (1 + fc) * gg := by
  ring

/-- The expression −1/(xy²) + [3/(8y⁴)][−x³/3 + (y² + 1)x − (y² − 1)²/x + (y² + 1)(y² − 1)²/(3x³)], used as the antiderivative in x in the dispersion integral, takes the value −1/(2y⁵) + 1/(8y⁷) at x = y, for y > 0. -/
theorem dispersion_antiderivative_expression_at_lower_limit (y : ℝ) (hy : 0 < y) :
    (-1) / (y * y ^ 2) + 3 / (8 * y ^ 4) * ((-y ^ 3) / 3 + (y ^ 2 + 1) * y - (y ^ 2 - 1) ^ 2 / y + (y ^ 2 + 1) * (y ^ 2 - 1) ^ 2 / (3 * y ^ 3)) = (-1) / (2 * y ^ 5) + 1 / (8 * y ^ 7) := by
  field_simp
  ring

/-- For a triangle with sides x, y, 1, the induction factor Uf multiplied by 4x⁸y⁸ equals the stated polynomial in even powers of x and y. -/
theorem induction_factor_polynomial_form (x y cA cB cC Uf : ℝ) (hx : 0 < x) (hy : 0 < y)
    (ecA : cA = (y ^ 2 + 1 - x ^ 2) / (2 * y)) (ecB : cB = (x ^ 2 + 1 - y ^ 2) / (2 * x))
    (ecC : cC = (x ^ 2 + y ^ 2 - 1) / (2 * x * y))
    (eUf : Uf = (1 + cA ^ 2) / y ^ 6 + (1 + cB ^ 2) / x ^ 6 + (1 + cC ^ 2) / (x * y) ^ 6) :
    4 * x ^ 8 * y ^ 8 * Uf = x ^ 12 - 2 * (y ^ 2 + 1) * x ^ 10 + (y ^ 4 + 6 * y ^ 2 + 1) * x ^ 8 + (y ^ 8 + 1) * x ^ 4 + 2 * (3 * y ^ 8 - y ^ 10 + 3 * y ^ 2 - 1) * x ^ 2 + (y ^ 8 + 1) * (y ^ 2 - 1) ^ 2 := by
  subst eUf ecC ecB ecA
  field_simp
  ring

end AlgebraicStepsForTheNonAdditive
